import Mathlib

/-!
# Chlorine inventory in an aluminium etch with constant feed and loss rates

An aluminium film is etched in Cl₂ to form AlCl₃. A chlorine atom is unspent while it is in the chamber and has not left the film in AlCl₃. The feed supplies Bs usable chlorine atoms per second. Each unspent atom has a probability per unit time he of being spent in the etch, and hw of being lost unused, for example by pumping. With Bs, he and hw constant and positive, the number N of unspent atoms obeys the balance dN/dt = Bs − (he + hw)·N, where t is the time since the start.

The theorems check by differentiation that two explicit expressions satisfy this balance for t > 0. Nz is the number of unspent atoms at time t for a positive initial stock of Ns atoms. Nempty is that number for a chamber initially free of chlorine.
-/

open Real

namespace ChlorineInventoryInAnAluminiumEtch

/-- For an initial stock Ns, the number of unspent chlorine atoms Nz = Bs/(he + hw) + (Ns − Bs/(he + hw))·exp(−(he + hw)·t) has time derivative Bs − (he + hw)·Nz, the supply minus the rates of spending in the etch and of other loss. -/
theorem inventory_with_initial_stock_satisfies_balance (t Bs Ns he hw Nz : ℝ) (ht : 0 < t) (hBs : 0 < Bs) (hNs : 0 < Ns) (hhe : 0 < he)
    (hhw : 0 < hw)
    (eNz : Nz = Bs / (he + hw) + (Ns - Bs / (he + hw)) * exp ((-(he + hw)) * t)) :
    deriv (fun t ↦ Bs / (he + hw) + (Ns - Bs / (he + hw)) * exp ((-(he + hw)) * t)) t = Bs - (he + hw) * Nz := by
  subst eNz
  have hder : HasDerivAt (fun t ↦ Bs / (he + hw) + (Ns - Bs / (he + hw)) * exp ((-(he + hw)) * t)) _ t :=
    (((hasDerivAt_id' _).const_mul (-(he + hw))).exp.const_mul (Ns - Bs / (he + hw))).const_add (Bs / (he + hw))
  rw [hder.deriv]
  field_simp
  ring

/-- For a chamber initially free of chlorine, the number of unspent chlorine atoms Nempty = Bs·(1 − exp(−(he + hw)·t))/(he + hw) has time derivative Bs − (he + hw)·Nempty. -/
theorem inventory_from_empty_chamber_satisfies_balance (t Bs he hw Nempty : ℝ) (ht : 0 < t) (hBs : 0 < Bs) (hhe : 0 < he) (hhw : 0 < hw)
    (eNempty : Nempty = Bs * (1 - exp ((-(he + hw)) * t)) / (he + hw)) :
    deriv (fun t ↦ Bs * (1 - exp ((-(he + hw)) * t)) / (he + hw)) t = Bs - (he + hw) * Nempty := by
  subst eNempty
  have hder : HasDerivAt (fun t ↦ Bs * (1 - exp ((-(he + hw)) * t)) / (he + hw)) _ t :=
    ((((hasDerivAt_id' _).const_mul (-(he + hw))).exp.const_sub 1).const_mul Bs).div_const (he + hw)
  rw [hder.deriv]
  field_simp
  ring

end ChlorineInventoryInAnAluminiumEtch
